import Mathlib

/-!
# Wall flux of a gas and the filling of a monolayer

A dilute gas in equilibrium, without bulk flow, strikes a flat wall. It has n molecules per unit volume, and their mean speed is v. Averaging over all directions of flight gives n v/4 impacts per unit area and time. A simpler count with six beams, in which one sixth of the molecules fly straight at the wall at speed v, gives n v/6.

The surface is clean at time t = 0 and then adsorbs molecules at constant pressure and temperature. A molecule can stick only on an empty site, and none desorb. The filled fraction of the sites is then 1 − exp(−t/tau). Here tau is the number of sites per unit area divided by the product of the clean-surface sticking coefficient and the wall flux.
-/

open Real

namespace WallFluxOfAGasAnd

/-- The wall flux n v/4 is 3/2 times the flux n v/6 of the six-beam count. -/
theorem wall_flux_div_six_beam_flux (n v : ℝ) (hn : 0 < n) (hv : 0 < v) :
    n * v / 4 / (n * v / 6) = 3 / 2 := by
  field_simp
  ring

/-- At any time t > 0, the filled fraction 1 − exp(−t/tau) grows at a rate equal to the empty fraction divided by tau. -/
theorem deriv_filled_fraction_eq_empty_fraction_div_tau (t tau : ℝ) (ht : 0 < t) (htau : 0 < tau) :
    deriv (fun t ↦ 1 - exp ((-t) / tau)) t = (1 - (1 - exp ((-t) / tau))) / tau := by
  have hder : HasDerivAt (fun t ↦ 1 - exp ((-t) / tau)) _ t :=
    ((hasDerivAt_id' _).fun_neg.div_const tau).exp.const_sub 1
  rw [hder.deriv]
  ring

end WallFluxOfAGasAnd
